import Mathlib

/-!
# Elastic energy of a misfitting particle in a matrix

A particle slightly too large for its hole sits in an infinite, isotropic, linearly elastic matrix with shear modulus mu and Poisson ratio nu. The particle, of bulk modulus K, is under uniform pressure: either its incoherent interface relaxes all shear, or it is a coherent, elastically isotropic or cubic sphere with purely dilatational misfit. D is the volume fraction by which the unstressed particle exceeds its hole; for the sphere, ep = D/3 is the linear misfit. With s the hole's relative volume increase per unit pressure, the shape factor is f = 3/(4 mu s), which is 1 for a sphere. The symbol k stands for 4 mu/(3K), which is zero for an incompressible particle. The disc is a thin oblate spheroid of radius b and central half-thickness cc. All energies are elastic energies per particle volume.
-/

open Real

namespace ElasticEnergyOfAMisfittingParticle

/-- For a disc with s = 2(1 − nu) b/(π mu cc), the shape factor 3/(4 mu s) equals 3π cc/(8(1 − nu) b). -/
theorem disc_shape_factor_from_hole_compliance (mu b cc nu : ℝ) (hmu : 0 < mu) (hb : 0 < b) (hcc : 0 < cc) (hnu : 0 < nu)
    (hne : 4 * mu * (2 * (1 - nu) * b / (π * mu * cc)) ≠ 0) (hne1 : 8 * (1 - nu) * b ≠ 0) :
    3 / (4 * mu * (2 * (1 - nu) * b / (π * mu * cc))) = 3 * π * cc / (8 * (1 - nu) * b) := by
  field_simp
  ring

/-- When the hole takes up the part s D/(s + 1/K) of the misfit D and the particle the rest, with s = 3/(4 mu f), the energies of matrix and particle add up to (2/3) mu D² f/(1 + 4 mu f/(3K)). -/
theorem matrix_plus_particle_energy_eq (K mu D f : ℝ) (hK : 0 < K) (hmu : 0 < mu) (hD : 0 < D) (hf : 0 < f) :
    (3 / (4 * mu * f) * D / (3 / (4 * mu * f) + 1 / K)) ^ 2 / (2 * (3 / (4 * mu * f))) + K * (D - 3 / (4 * mu * f) * D / (3 / (4 * mu * f) + 1 / K)) ^ 2 / 2 = 2 * mu * D ^ 2 / 3 * f / (1 + 4 * mu * f / (3 * K)) := by
  field_simp
  ring

/-- The derivative of the energy factor f/(1 + k f) with respect to k, taken at k = 0, is −f². -/
theorem deriv_energy_factor_at_zero_compressibility (f : ℝ) (hf : 0 < f) (hne : 1 + 0 * f ≠ 0) :
    deriv (fun k ↦ f / (1 + k * f)) 0 = -f ^ 2 := by
  have hder : HasDerivAt (fun k ↦ f / (1 + k * f)) _ 0 :=
    (hasDerivAt_const _ f).fun_div (((hasDerivAt_id' _).mul_const f).const_add 1) (by positivity)
  rw [hder.deriv]
  ring

/-- With f = 1 and D = 3 ep, the energy (2/3) mu D² f/(1 + 4 mu f/(3K)) becomes 18 K mu ep²/(3K + 4 mu). -/
theorem energy_formula_for_sphere_with_linear_misfit (K mu ep : ℝ) (hK : 0 < K) (hmu : 0 < mu) (hep : 0 < ep) :
    2 * mu * (3 * ep) ^ 2 / 3 / (1 + 4 * mu / (3 * K)) = 18 * K * mu * ep ^ 2 / (3 * K + 4 * mu) := by
  field_simp
  ring

/-- When the radius of the hole around a coherent sphere grows by the fraction 3K ep/(3K + 4 mu), the energies of particle and matrix add up to 18 K mu ep²/(3K + 4 mu). -/
theorem coherent_sphere_particle_plus_matrix_energy (K mu ep : ℝ) (hK : 0 < K) (hmu : 0 < mu) (hep : 0 < ep) :
    9 * K * (3 * K * ep / (3 * K + 4 * mu) - ep) ^ 2 / 2 + 6 * mu * (3 * K * ep / (3 * K + 4 * mu)) ^ 2 = 18 * K * mu * ep ^ 2 / (3 * K + 4 * mu) := by
  field_simp
  ring

/-- The derivative of the energy factor f/(1 + k f) with respect to the shape factor f is 1/(1 + k f)², for positive f and k. -/
theorem deriv_energy_factor_wrt_shape_factor (f k : ℝ) (hf : 0 < f) (hk : 0 < k) :
    deriv (fun f ↦ f / (1 + k * f)) f = 1 / (1 + k * f) ^ 2 := by
  have hder : HasDerivAt (fun f ↦ f / (1 + k * f)) _ f :=
    (hasDerivAt_id' _).fun_div (((hasDerivAt_id' _).const_mul k).const_add 1) (by positivity)
  rw [hder.deriv]
  ring

end ElasticEnergyOfAMisfittingParticle
